import Mathlib

/-!
# Molecular-flow conductance of a long circular tube

A dilute gas flows steadily through a straight tube of circular bore between two reservoirs. Molecules collide only with the wall, which reflects them diffusely, and wall and reservoirs share one temperature. The tube is much longer than it is wide, and the expressions are the leading terms in this limit. The conductance is the net number of molecules passing per unit time, divided by the difference of the reservoirs' number densities.

The symbols are the bore diameter d, the tube length L and the mean speed v of the Maxwell distribution; the cross-section has area π d²/4. The transmission probability 4d/(3L), the mean square axial displacement 2d²/3 per flight between wall hits and the mean flight duration d/v are taken as given.
-/

open Real

namespace MolecularFlowConductanceOfALong

/-- The cross-sectional area times v/4 times the transmission probability 4d/(3L) equals the conductance π v d³/(12L). -/
theorem conductance_from_transmission_probability (d L v : ℝ) (hd : 0 < d) (hL : 0 < L) (hv : 0 < v) :
    π * d ^ 2 / 4 * (v / 4) * (4 * d / (3 * L)) = π * v * d ^ 3 / (12 * L) := by
  ring

/-- The mean square axial displacement 2d²/3 per flight, divided by twice the mean flight duration d/v, equals the diffusion coefficient d v/3. -/
theorem diffusion_coefficient_from_flight_statistics (d v : ℝ) (hd : 0 < d) (hv : 0 < v) :
    2 * d ^ 2 / 3 / (2 * d / v) = d * v / 3 := by
  field_simp

/-- The cross-sectional area times the diffusion coefficient d v/3, divided by the tube length, equals the conductance π v d³/(12L). -/
theorem conductance_from_diffusion_coefficient (d L v : ℝ) (hd : 0 < d) (hL : 0 < L) (hv : 0 < v) :
    π * d ^ 2 / 4 * (d * v / 3) / L = π * v * d ^ 3 / (12 * L) := by
  ring

end MolecularFlowConductanceOfALong
